import Mathlib

/-!
# Reference weight and second-order energy for separated H₂ molecules

Second-order perturbation theory (CASPT2) is applied to well-separated H₂ molecules. All variables are assumed positive.

In the first theorem, p1 is the squared norm ⟨1|1⟩ of the first-order function, which is orthogonal to the normalized reference |0⟩. The reference weight is w = 1/(1 + p1).

In the second, each molecule has a bonding orbital g and an antibonding orbital u. Here p1 is the integral k = (gu|gu) coupling the configurations g² and u², p2 is the Hartree–Fock orbital gap Δ = ε(u) − ε(g), and p3 is G, the energy of u² measured from g². With an empty active space, the second-order energy per molecule is e₂ = −k²/(2Δ). One molecule's Hamiltonian in the basis g², u², measured from the energy of g², has the characteristic polynomial p(e) = e² − Ge − k².
-/

open Real

namespace ReferenceWeightAndSecondOrderEnergy

/-- The derivative of the reference weight w = 1/(1 + ⟨1|1⟩) with respect to the squared norm ⟨1|1⟩, multiplied by ⟨1|1⟩, equals −w(1 − w). -/
theorem reference_weight_log_derivative (p1 : ℝ) (hp1 : 0 < p1) :
    p1 * deriv (fun p1 ↦ 1 / (1 + p1)) p1 = (-(1 / (1 + p1))) * (1 - 1 / (1 + p1)) := by
  have hder : HasDerivAt (fun p1 ↦ 1 / (1 + p1)) _ p1 :=
    (hasDerivAt_const _ 1).fun_div ((hasDerivAt_id' _).const_add 1) (by positivity)
  rw [hder.deriv]
  field_simp
  ring

/-- At the second-order energy e₂ = −k²/(2Δ), the characteristic polynomial of the two-configuration Hamiltonian factors as e₂² − Ge₂ − k² = e₂(e₂ + 2Δ − G). -/
theorem characteristic_polynomial_factors_at_second_order_energy (p1 p2 p3 : ℝ) (hp1 : 0 < p1) (hp2 : 0 < p2) (hp3 : 0 < p3) :
    ((-p1 ^ 2) / (2 * p2)) ^ 2 - p3 * ((-p1 ^ 2) / (2 * p2)) - p1 ^ 2 = (-p1 ^ 2) / (2 * p2) * ((-p1 ^ 2) / (2 * p2) + 2 * p2 - p3) := by
  field_simp
  ring

end ReferenceWeightAndSecondOrderEnergy
